import Mathlib

/-!
# Periodic radical density and ripple in a pulsed discharge

A discharge pulsed with period T and duty d (0 < d < 1) produces radicals at a constant rate G per volume while on, and none while off. Their uniform density is lost at a constant first-order rate ν. Here x = νT, u is the time since switch-on divided by T, and densities y are in units of G/ν. The balance is dy/du = x(1 − y) while on and dy/du = −xy while off.

The decay factors are ea = exp(−dx) and eb = exp(−(1 − d)x). The periodic state has peak ymax = (1 − ea)/(1 − exp(−x)), minimum ymin = eb·ymax, on-phase waveform yon and off-phase waveform yoff.

The relative ripple (peak-to-peak swing over mean) is (2/d)/[coth(dx/2) + coth((1 − d)x/2)]. Replacing each coth z by the larger 1/z + z/3 gives a lower bound on it.
-/

open Real

namespace PeriodicRadicalDensityAndRippleIn

/-- The on-phase waveform yon = 1 − (1 − ymin)·exp(−xu) satisfies the balance with production and first-order loss: its derivative with respect to u is x(1 − yon). -/
theorem on_phase_waveform_satisfies_balance (x u d eb ea ymax ymin yon : ℝ) (hx : 0 < x) (hu : 0 < u) (hd : 0 < d)
    (hne : 1 - exp (-x) ≠ 0) (eeb : eb = exp ((-(1 - d)) * x)) (eea : ea = exp ((-d) * x))
    (eymax : ymax = (1 - ea) / (1 - exp (-x))) (eymin : ymin = eb * ymax)
    (eyon : yon = 1 - (1 - ymin) * exp ((-x) * u)) :
    deriv (fun u ↦ 1 - (1 - exp ((-(1 - d)) * x) * ((1 - exp ((-d) * x)) / (1 - exp (-x)))) * exp ((-x) * u)) u = x * (1 - yon) := by
  subst eyon eymin eymax eea eeb
  have hder : HasDerivAt (fun u ↦ 1 - (1 - exp ((-(1 - d)) * x) * ((1 - exp ((-d) * x)) / (1 - exp (-x)))) * exp ((-x) * u)) _ u :=
    (((hasDerivAt_id' _).const_mul (-x)).exp.const_mul (1 - exp ((-(1 - d)) * x) * ((1 - exp ((-d) * x)) / (1 - exp (-x))))).const_sub 1
  rw [hder.deriv]
  ring

/-- The off-phase waveform yoff = ymax·exp(−x(u − d)) satisfies the balance with loss alone: its derivative with respect to u is −x·yoff. -/
theorem off_phase_waveform_satisfies_balance (x u d ea ymax yoff : ℝ) (hx : 0 < x) (hu : 0 < u) (hd : 0 < d) (hne : 1 - exp (-x) ≠ 0)
    (eea : ea = exp ((-d) * x)) (eymax : ymax = (1 - ea) / (1 - exp (-x)))
    (eyoff : yoff = ymax * exp ((-x) * (u - d))) :
    deriv (fun u ↦ (1 - exp ((-d) * x)) / (1 - exp (-x)) * exp ((-x) * (u - d))) u = (-x) * yoff := by
  subst eyoff eymax eea
  have hder : HasDerivAt (fun u ↦ (1 - exp ((-d) * x)) / (1 - exp (-x)) * exp ((-x) * (u - d))) _ u :=
    (((hasDerivAt_id' _).sub_const d).const_mul (-x)).exp.const_mul ((1 - exp ((-d) * x)) / (1 - exp (-x)))
  rw [hder.deriv]
  ring

/-- At switch-on, u = 0, the on-phase waveform has the value ymin. -/
theorem on_phase_waveform_starts_at_ymin (x d eb ea ymax ymin : ℝ) (hx : 0 < x) (hd : 0 < d) (hne : 1 - exp (-x) ≠ 0)
    (eeb : eb = exp ((-(1 - d)) * x)) (eea : ea = exp ((-d) * x))
    (eymax : ymax = (1 - ea) / (1 - exp (-x))) (eymin : ymin = eb * ymax) :
    1 - (1 - exp ((-(1 - d)) * x) * ((1 - exp ((-d) * x)) / (1 - exp (-x)))) * exp ((-x) * 0) = ymin := by
  subst eymin eymax eea eeb
  norm_num

/-- At the end of the period, u = 1, the off-phase waveform has the value ymin. -/
theorem off_phase_waveform_ends_at_ymin (x d eb ea ymax ymin : ℝ) (hx : 0 < x) (hd : 0 < d) (hne : 1 - exp (-x) ≠ 0)
    (eeb : eb = exp ((-(1 - d)) * x)) (eea : ea = exp ((-d) * x))
    (eymax : ymax = (1 - ea) / (1 - exp (-x))) (eymin : ymin = eb * ymax) :
    (1 - exp ((-d) * x)) / (1 - exp (-x)) * exp ((-x) * (1 - d)) = ymin := by
  subst eymin eymax eea eeb
  ring

/-- The expression for the lower bound on the relative ripple, 2/d divided by 2/(d(1 − d)x) + x/6, equals (1 − d)x/(1 + d(1 − d)x²/12). -/
theorem ripple_lower_bound_expression_simplifies (x d : ℝ) (hx : 0 < x) (hd : 0 < d) (hne : 2 / (d * (1 - d) * x) + x / 6 ≠ 0)
    (hne1 : d * (1 - d) * x ≠ 0) (hne2 : 1 + d * (1 - d) * x ^ 2 / 12 ≠ 0) :
    2 / d / (2 / (d * (1 - d) * x) + x / 6) = (1 - d) * x / (1 + d * (1 - d) * x ^ 2 / 12) := by
  grind

end PeriodicRadicalDensityAndRippleIn
